import Mathlib

/-!
# ANNNI model: modulated versus uniform order, and the wall energy of a spin column

The ANNNI model stacks ferromagnetic Ising layers, with axial couplings J₁ > 0 between adjacent layers and J₂ = −κJ₁ between second neighbours; kap is κ > 0. In mean-field theory, kT_c is the in-plane contribution plus J₁ times the maximum of f(θ) = 2cos θ − 2κ cos 2θ, where θ is axial wave number times layer spacing. Here fu = f(0), and fm is the vertex value of f as a parabola in cos θ, attainable for κ ≥ 1/4.

A periodic column of L spins with W walls (bonds joining opposite spins) and Q pairs of adjacent walls has axial energy E/J₁ = −(1 − κ)L + 2(1 − 2κ)W + 4κQ. In local_axial_energy_in_wall_variables, w1 and w2 stand for the wall indicators (1 for a wall, otherwise 0) of consecutive bonds. In wall_energy_rewritten_about_half_filling, w1 is W and w2 is L.
-/

open Real

namespace AnnniModelModulatedVersusUniformOrder

/-- For κ > 0, the modulated-branch value fm = 2κ + 1/(4κ) exceeds the uniform-branch value fu = 2(1 − κ) by (4κ − 1)²/(4κ), which is zero at κ = 1/4. -/
theorem modulated_minus_uniform_branch (kap fm fu : ℝ) (hkap : 0 < kap) (efm : fm = 2 * kap + 1 / (4 * kap))
    (efu : fu = 2 * (1 - kap)) :
    fm - fu = (4 * kap - 1) ^ 2 / (4 * kap) := by
  subst efu efm
  field_simp
  ring

/-- In units of J₁, the nearest-neighbour energy averaged over two consecutive bonds, −(1 − w1 − w2), plus the second-neighbour energy κ(1 − 2w1)(1 − 2w2) equals −(1 − κ) + (1 − 2κ)(w1 + w2) + 4κ·w1·w2. The identity is stated for positive real κ, w1 and w2. -/
theorem local_axial_energy_in_wall_variables (kap w1 w2 : ℝ) (hkap : 0 < kap) (hw1 : 0 < w1) (hw2 : 0 < w2) :
    (-(1 - w1 - w2)) + kap * (1 - 2 * w1) * (1 - 2 * w2) = (-(1 - kap)) + (1 - 2 * kap) * (w1 + w2) + 4 * kap * w1 * w2 := by
  ring

/-- For positive κ, W = w1 and L = w2, the wall terms 2(1 − 2κ)W + 4κQ of the column energy E/J₁, evaluated at Q = 2W − L, equal (1 − 2κ)L + (2 + 4κ)(W − L/2). -/
theorem wall_energy_rewritten_about_half_filling (kap w1 w2 : ℝ) (hkap : 0 < kap) (hw1 : 0 < w1) (hw2 : 0 < w2) :
    2 * (1 - 2 * kap) * w1 + 4 * kap * (2 * w1 - w2) = (1 - 2 * kap) * w2 + (2 + 4 * kap) * (w1 - w2 / 2) := by
  ring

end AnnniModelModulatedVersusUniformOrder
